import Mathlib

/-!
# Mass polarisation and the electron–electron cusp of a two-electron atom

Two electrons and a point nucleus obey the non-relativistic Schrödinger equation with Coulomb forces, in atomic units. Ms is the nuclear mass in electron masses, and mus = Ms/(Ms + 1) is the electron–nucleus reduced mass. With the centre of mass removed, the kinetic operator is −(∇₁² + ∇₂²)/(2·mus) − (eta/Ms)∇₁·∇₂, where ∇₁ and ∇₂ act on the electron positions relative to the nucleus. The factor eta scales the second term, mass polarisation; eta = 1 gives the actual atom. In terms of the electrons' separation vector and midpoint, the Laplacian in the separation has coefficient −kee, where kee = 1/mus − eta/Ms. The singlet electron–electron cusp coefficient is the logarithmic slope of the spherically averaged wavefunction with respect to the electron–electron distance, at zero distance. Cancelling the Coulomb pole there gives it the value 1/(2·kee). The theorems take these expressions as given and prove the subsequent algebra.
-/

open Real

namespace MassPolarisationAndTheElectronElectron

/-- For every positive nuclear mass Ms, the inverse reduced mass minus 1/Ms equals 1. This difference is the kinetic coefficient kee with full mass polarisation (eta = 1). -/
theorem nuclear_mass_cancels_in_electron_pair_kinetic_coefficient (Ms : ℝ) (hMs : 0 < Ms) :
    1 / (Ms / (Ms + 1)) - 1 / Ms = 1 := by
  field_simp
  ring

/-- For positive nuclear mass Ms, positive mass-polarisation factor eta and non-zero denominators, the electron–electron cusp coefficient 1/(2·kee) equals Ms/(2(Ms + 1 − eta)). -/
theorem electron_electron_cusp_coefficient_closed_form (Ms eta mus kee : ℝ) (hMs : 0 < Ms) (heta : 0 < eta) (hne : 2 * kee ≠ 0)
    (hne1 : 2 * (Ms + 1 - eta) ≠ 0) (emus : mus = Ms / (Ms + 1))
    (ekee : kee = 1 / mus - eta / Ms) :
    1 / (2 * kee) = Ms / (2 * (Ms + 1 - eta)) := by
  subst ekee emus
  field_simp

end MassPolarisationAndTheElectronElectron
